import Mathlib

/-!
# Neutral encapsulation thickness of a bent thin-film transistor

A thin-film transistor of negligible stiffness and thickness lies between a substrate and an encapsulation. Both layers are linear elastic, isotropic and perfectly bonded. They bend cylindrically, with no strain along the cylinder axis and no net in-plane force in the bending direction.

The substrate has thickness p, the encapsulation thickness x. r is the plane-strain modulus of the encapsulation divided by that of the substrate. sr is the signed height of the interface above the neutral plane, which equals the transistor's bending strain per curvature. g is the neutral encapsulation thickness, at which this strain vanishes; there r = p²/g².

q and t are the strain per curvature without and with encapsulation, t being positive here; q is half the substrate thickness. H2 is the square of the neutral thickness, expressed by q, t and x. Its derivative divided by 2·H2 is the relative change of the neutral thickness per change of the variable.
-/

open Real

namespace NeutralEncapsulationThicknessOfABent

/-- The substrate thickness minus twice the height of the interface above the neutral plane equals r x (p + x) / (p + r x). -/
theorem substrate_thickness_sub_twice_interface_height (p x r sr : ℝ) (hp : 0 < p) (hx : 0 < x) (hr : 0 < r)
    (esr : sr = (p ^ 2 - r * x ^ 2) / (2 * (p + r * x))) :
    p - 2 * sr = r * x * (p + x) / (p + r * x) := by
  subst esr
  field_simp
  ring

/-- The encapsulation thickness plus twice the height of the interface above the neutral plane equals p (p + x) / (p + r x). -/
theorem encapsulation_thickness_add_twice_interface_height (p x r sr : ℝ) (hp : 0 < p) (hx : 0 < x) (hr : 0 < r)
    (esr : sr = (p ^ 2 - r * x ^ 2) / (2 * (p + r * x))) :
    x + 2 * sr = p * (p + x) / (p + r * x) := by
  subst esr
  field_simp
  ring

/-- At the neutral encapsulation thickness g, the derivative of the interface height above the neutral plane with respect to the encapsulation thickness is −p / (p + g). -/
theorem deriv_interface_height_at_neutral_thickness (p g : ℝ) (hp : 0 < p) (hg : 0 < g) :
    deriv (fun x ↦ (p ^ 2 - p ^ 2 / g ^ 2 * x ^ 2) / (2 * (p + p ^ 2 / g ^ 2 * x))) g = (-p) / (p + g) := by
  have hder : HasDerivAt (fun x ↦ (p ^ 2 - p ^ 2 / g ^ 2 * x ^ 2) / (2 * (p + p ^ 2 / g ^ 2 * x))) _ g :=
    ((((hasDerivAt_id' _).fun_pow 2).const_mul (p ^ 2 / g ^ 2)).const_sub (p ^ 2)).fun_div ((((hasDerivAt_id' _).const_mul (p ^ 2 / g ^ 2)).const_add p).const_mul 2) (by positivity)
  rw [hder.deriv]
  field_simp
  ring

/-- The relative change of the neutral thickness per change of q, the strain per curvature without encapsulation, is −t / (2 q (q − t)). -/
theorem relative_sensitivity_neutral_thickness_to_bare_slope (x q t H2 : ℝ) (hx : 0 < x) (hq : 0 < q) (ht : 0 < t) (hne : q - t ≠ 0)
    (hne1 : 2 * H2 ≠ 0) (hne2 : 2 * q * (q - t) ≠ 0)
    (eH2 : H2 = q * x * (x + 2 * t) / (q - t)) :
    deriv (fun q ↦ q * x * (x + 2 * t) / (q - t)) q / (2 * H2) = (-t) / (2 * q * (q - t)) := by
  subst eH2
  have hder : HasDerivAt (fun q ↦ q * x * (x + 2 * t) / (q - t)) _ q :=
    (((hasDerivAt_id' _).mul_const x).mul_const (x + 2 * t)).fun_div ((hasDerivAt_id' _).sub_const t) hne
  rw [hder.deriv]
  field_simp
  ring

/-- The relative change of the neutral thickness per change of t, the strain per curvature with encapsulation, is 1 / (x + 2 t) + 1 / (2 (q − t)). -/
theorem relative_sensitivity_neutral_thickness_to_encapsulated_slope (x q t H2 : ℝ) (hx : 0 < x) (hq : 0 < q) (ht : 0 < t) (hne : q - t ≠ 0)
    (hne1 : 2 * H2 ≠ 0) (hne2 : 2 * (q - t) ≠ 0) (eH2 : H2 = q * x * (x + 2 * t) / (q - t)) :
    deriv (fun t ↦ q * x * (x + 2 * t) / (q - t)) t / (2 * H2) = 1 / (x + 2 * t) + 1 / (2 * (q - t)) := by
  subst eH2
  have hder : HasDerivAt (fun t ↦ q * x * (x + 2 * t) / (q - t)) _ t :=
    ((((hasDerivAt_id' _).const_mul 2).const_add x).const_mul (q * x)).fun_div ((hasDerivAt_id' _).const_sub q) hne
  rw [hder.deriv]
  field_simp
  ring

/-- The relative change of the inferred neutral thickness per change of x, the thickness of the encapsulation on the measured piece, is 1 / (2 x) + 1 / (2 (x + 2 t)). -/
theorem relative_sensitivity_neutral_thickness_to_encapsulation_thickness (x q t H2 : ℝ) (hx : 0 < x) (hq : 0 < q) (ht : 0 < t) (hne : q - t ≠ 0)
    (hne1 : 2 * H2 ≠ 0) (eH2 : H2 = q * x * (x + 2 * t) / (q - t)) :
    deriv (fun x ↦ q * x * (x + 2 * t) / (q - t)) x / (2 * H2) = 1 / (2 * x) + 1 / (2 * (x + 2 * t)) := by
  subst eH2
  have hder : HasDerivAt (fun x ↦ q * x * (x + 2 * t) / (q - t)) _ x :=
    (((hasDerivAt_id' _).const_mul q).fun_mul ((hasDerivAt_id' _).add_const (2 * t))).div_const (q - t)
  rw [hder.deriv]
  field_simp

end NeutralEncapsulationThicknessOfABent
